import Mathlib

/-!
# The master integral for two-electron atoms and the 1s–2s exchange integral

Two nonrelativistic electrons lie at distances r₁, r₂ from a fixed point nucleus of charge Zs and r₁₂ from each other (atomic units). The master integral of exp(−a·r₁−b·r₂−g·r₁₂)/(r₁r₂r₁₂) over both positions has the value Imast = 16π²/((a+b)(b+g)(g+a)), taken here as given. With an extra factor r₁ˡr₂ᵐr₁₂ⁿ, the integral is called I(l,m,n). The exponents a, b, g are positive unless g = 0 is stated; t replaces g as an integration variable. The pair sums are pp = b+g, qq = g+a, ss = a+b. The perimetric coordinates u, v, w satisfy r₁ = v+w, r₂ = w+u, r₁₂ = u+v.

The product of unscreened hydrogen-like 1s and 2s orbitals is ρ(r) = Anorm·(1−Zs·r/2)·exp(−cs·r), with Anorm = Zs³/(√8·π) and cs = 3Zs/2. The exchange integral K is the integral of ρ(r₁)ρ(r₂)/r₁₂ over both positions.
-/

open Real

namespace TheMasterIntegralForTwoElectron

/-- In perimetric coordinates, a·r₁ + b·r₂ + g·r₁₂ equals pp·u + qq·v + ss·w, so the coefficients are the pair sums. -/
theorem exponent_in_perimetric_coordinates (a b g u v w pp qq ss : ℝ) (ha : 0 < a) (hb : 0 < b) (hg : 0 < g) (hu : 0 < u)
    (hv : 0 < v) (hw : 0 < w) (epp : pp = b + g) (eqq : qq = g + a) (ess : ss = a + b) :
    a * (v + w) + b * (w + u) + g * (u + v) = pp * u + qq * v + ss * w := by
  subst ess eqq epp
  ring

/-- Minus the derivative of the closed form of the master integral with respect to a is Imast·(1/qq + 1/ss), the expression for I(1,0,0). -/
theorem neg_deriv_master_integral_wrt_a (a b g Imast qq ss : ℝ) (ha : 0 < a) (hb : 0 < b) (hg : 0 < g)
    (eImast : Imast = 16 * π ^ 2 / ((a + b) * (b + g) * (g + a))) (eqq : qq = g + a)
    (ess : ss = a + b) :
    -deriv (fun a ↦ 16 * π ^ 2 / ((a + b) * (b + g) * (g + a))) a = Imast * (1 / qq + 1 / ss) := by
  subst ess eqq eImast
  have hder : HasDerivAt (fun a ↦ 16 * π ^ 2 / ((a + b) * (b + g) * (g + a))) _ a :=
    (hasDerivAt_const _ (16 * π ^ 2)).fun_div ((((hasDerivAt_id' _).add_const b).mul_const (b + g)).fun_mul ((hasDerivAt_id' _).const_add g)) (by positivity)
  rw [hder.deriv]
  field_simp
  ring

/-- Minus the derivative of the closed form of the master integral with respect to b is Imast·(1/pp + 1/ss), the expression for I(0,1,0). -/
theorem neg_deriv_master_integral_wrt_b (a b g Imast pp ss : ℝ) (ha : 0 < a) (hb : 0 < b) (hg : 0 < g)
    (eImast : Imast = 16 * π ^ 2 / ((a + b) * (b + g) * (g + a))) (epp : pp = b + g)
    (ess : ss = a + b) :
    -deriv (fun b ↦ 16 * π ^ 2 / ((a + b) * (b + g) * (g + a))) b = Imast * (1 / pp + 1 / ss) := by
  subst ess epp eImast
  have hder : HasDerivAt (fun b ↦ 16 * π ^ 2 / ((a + b) * (b + g) * (g + a))) _ b :=
    (hasDerivAt_const _ (16 * π ^ 2)).fun_div ((((hasDerivAt_id' _).const_add a).fun_mul ((hasDerivAt_id' _).add_const g)).mul_const (g + a)) (by positivity)
  rw [hder.deriv]
  field_simp
  ring

/-- Minus the derivative of the closed form of the master integral with respect to g is Imast·(1/pp + 1/qq), the expression for I(0,0,1). -/
theorem neg_deriv_master_integral_wrt_g (a b g Imast pp qq : ℝ) (ha : 0 < a) (hb : 0 < b) (hg : 0 < g)
    (eImast : Imast = 16 * π ^ 2 / ((a + b) * (b + g) * (g + a))) (epp : pp = b + g)
    (eqq : qq = g + a) :
    -deriv (fun g ↦ 16 * π ^ 2 / ((a + b) * (b + g) * (g + a))) g = Imast * (1 / pp + 1 / qq) := by
  subst eqq epp eImast
  have hder : HasDerivAt (fun g ↦ 16 * π ^ 2 / ((a + b) * (b + g) * (g + a))) _ g :=
    (hasDerivAt_const _ (16 * π ^ 2)).fun_div ((((hasDerivAt_id' _).const_add b).const_mul (a + b)).fun_mul ((hasDerivAt_id' _).add_const a)) (by positivity)
  rw [hder.deriv]
  field_simp
  ring

/-- At g = 0, minus the derivative of the closed form of the master integral with respect to g is 16π²/(a²b²). -/
theorem neg_deriv_master_integral_at_g_zero (a b : ℝ) (ha : 0 < a) (hb : 0 < b) (hne : (a + b) * (b + 0) * (0 + a) ≠ 0) :
    -deriv (fun g ↦ 16 * π ^ 2 / ((a + b) * (b + g) * (g + a))) 0 = 16 * π ^ 2 / (a ^ 2 * b ^ 2) := by
  have hder : HasDerivAt (fun g ↦ 16 * π ^ 2 / ((a + b) * (b + g) * (g + a))) _ 0 :=
    (hasDerivAt_const _ (16 * π ^ 2)).fun_div ((((hasDerivAt_id' _).const_add b).const_mul (a + b)).fun_mul ((hasDerivAt_id' _).add_const a)) (by positivity)
  rw [hder.deriv]
  field_simp
  ring

/-- For a ≠ b and t > 0, the closed form of the master integral with t in place of g splits into partial fractions as 16π²/((a+b)(a−b)) times 1/(b+t) − 1/(a+t). -/
theorem master_integral_partial_fractions (a b t : ℝ) (ha : 0 < a) (hb : 0 < b) (ht : 0 < t) (hne : (a + b) * (a - b) ≠ 0) :
    16 * π ^ 2 / ((a + b) * (b + t) * (t + a)) = 16 * π ^ 2 / ((a + b) * (a - b)) * (1 / (b + t) - 1 / (a + t)) := by
  grind

/-- For a ≠ b, the derivative with respect to g of 16π²·ln((a+g)/(b+g))/(a²−b²), the expression for I(0,0,−1), is −Imast. -/
theorem deriv_log_formula_eq_neg_master_integral (a b g Imast : ℝ) (ha : 0 < a) (hb : 0 < b) (hg : 0 < g) (hne : a ^ 2 - b ^ 2 ≠ 0)
    (eImast : Imast = 16 * π ^ 2 / ((a + b) * (b + g) * (g + a))) :
    deriv (fun g ↦ 16 * π ^ 2 * log ((a + g) / (b + g)) / (a ^ 2 - b ^ 2)) g = -Imast := by
  subst eImast
  have hder : HasDerivAt (fun g ↦ 16 * π ^ 2 * log ((a + g) / (b + g)) / (a ^ 2 - b ^ 2)) _ g :=
    (((((hasDerivAt_id' _).const_add a).fun_div ((hasDerivAt_id' _).const_add b) (by positivity)).log (by positivity)).const_mul (16 * π ^ 2)).div_const (a ^ 2 - b ^ 2)
  rw [hder.deriv]
  field_simp
  ring

/-- The three contributions to the exchange integral K, given as Zs⁶/(8cs⁵) times 20, −100/3 and 44/3, add up to Zs⁶/(6cs⁵). -/
theorem exchange_integral_three_terms_sum (Zs cs : ℝ) (hZs : 0 < Zs) (ecs : cs = 3 * Zs / 2) :
    Zs ^ 6 / (8 * cs ^ 5) * (20 - 100 / 3 + 44 / 3) = Zs ^ 6 / (6 * cs ^ 5) := by
  subst ecs
  ring

/-- With cs = 3Zs/2, the expression Zs⁶/(6cs⁵) for the exchange integral K equals 16·Zs/729. -/
theorem exchange_integral_linear_in_nuclear_charge (Zs cs : ℝ) (hZs : 0 < Zs) (ecs : cs = 3 * Zs / 2) :
    Zs ^ 6 / (6 * cs ^ 5) = 16 * Zs / 729 := by
  subst ecs
  field_simp
  ring

/-- The expression for K obtained from Poisson's equation, the prefactor 16π²·Anorm²/(3cs⁵) times the given value 1/4 of the dimensionless radial integral, also equals Zs⁶/(6cs⁵). -/
theorem exchange_integral_poisson_expression_agrees (Zs Anorm cs : ℝ) (hZs : 0 < Zs) (eAnorm : Anorm = Zs ^ 3 / (√8 * π))
    (ecs : cs = 3 * Zs / 2) :
    16 * π ^ 2 * Anorm ^ 2 / (3 * cs ^ 5) / 4 = Zs ^ 6 / (6 * cs ^ 5) := by
  subst ecs eAnorm
  field_simp
  rw [Real.sq_sqrt (by positivity)]
  ring

end TheMasterIntegralForTwoElectron
